import Mathlib

/-!
# GRW localisation hits: completing the square and two-particle heating coefficients

In the Ghirardi–Rimini–Weber model, each of N distinguishable, spinless, nonrelativistic particles is hit at rate λ. A hit multiplies the wave function by a Gaussian proportional to exp[−(q − a)²/(2r_C²)], where q is the particle's position, a the hit centre and r_C the localisation length. Along one Cartesian axis, x and y are the hit particle's coordinates in the two arguments of the density matrix, and a is the centre's coordinate.

Hits raise the mean energy at a rate 3ħ²λ/(2r_C²) times a heating coefficient. For the total energy, this coefficient is the sum of 1/(2mᵢ) over the particle masses mᵢ. For the centre-of-mass energy it is N/(2M), with M the total mass, assuming the Hamiltonian separates into centre-of-mass and internal parts. The difference goes into internal energy. For N = 2, m1 and m2 are the two positive masses.
-/

open Real

namespace GrwLocalisationHitsCompletingTheSquare

/-- Along one axis, the squared distances of x and y from the hit centre a add up to twice the squared distance of a from their midpoint plus half the squared separation of x and y. -/
theorem hit_exponent_complete_square (x y a : ℝ) :
    (x - a) ^ 2 + (y - a) ^ 2 = 2 * (a - (x + y) / 2) ^ 2 + (x - y) ^ 2 / 2 := by
  ring

/-- For two particles, the sum of the squared mass fractions divided by twice the reduced mass m1·m2/(m1 + m2) equals the total heating coefficient 1/(2·m1) + 1/(2·m2) minus the centre-of-mass coefficient 2/(2·(m1 + m2)). -/
theorem two_particle_total_minus_centre_of_mass_heating_coefficient (m1 m2 : ℝ) (hm1 : 0 < m1) (hm2 : 0 < m2) :
    ((m2 / (m1 + m2)) ^ 2 + (m1 / (m1 + m2)) ^ 2) / (2 * m1 * m2 / (m1 + m2)) = 1 / (2 * m1) + 1 / (2 * m2) - 2 / (2 * (m1 + m2)) := by
  field_simp
  ring

end GrwLocalisationHitsCompletingTheSquare
